import Mathlib

/-!
# Franck–Condon factors of the OH A–X system in a model of two displaced harmonic oscillators

The OH A–X system is modelled by two harmonic potentials on an unbounded bond coordinate x, assuming Born–Oppenheimer separation, a constant transition moment and no rotation. The lower state (angular frequency ω″) has its minimum at x = 0, the upper (ω′) at x = s > 0. With reduced mass μ, a1 = μω′/ħ and a2 = μω″/ħ; the vibrational ground states are proportional to exp(−a1(x−s)²/2) and exp(−a2·x²/2). Further, r = ω′/ω″ and b = μω″s²/ħ.

The comments use the width mismatch ε = (a2−a1)/(a1+a2) = (1−r)/(1+r), the displacement exponent G = a1·a2·s²/(a1+a2) = b·r/(1+r), and x₀ = a1·s/(a1+a2). The Franck–Condon factor q(v′,v″) is the squared overlap of upper vibrational level v′ with lower level v″. The overlap integrals, taken as given here, yield q(0,0) = (2√r/(1+r))·exp(−G) and the ratio ρ = q(0,1)/q(0,0) = 2·a2·x₀².
-/

open Real

namespace FranckCondonFactorsOfTheOh

/-- The negated exponents of the two Gaussian vibrational ground states add up to the constant G/2 plus the square (a1+a2)(x−x₀)²/2, centred at x₀. -/
theorem ground_state_exponents_complete_square (x a1 a2 s : ℝ) (ha1 : 0 < a1) (ha2 : 0 < a2) (hs : 0 < s) :
    a2 * x ^ 2 / 2 + a1 * (x - s) ^ 2 / 2 = a1 * a2 * s ^ 2 / (2 * (a1 + a2)) + (a1 + a2) * (x - a1 * s / (a1 + a2)) ^ 2 / 2 := by
  field_simp
  ring

/-- The square of the prefactor of q(0,0), written as 4·a1·a2/(a1+a2)², equals 1 − ε². -/
theorem width_prefactor_sq_eq_one_sub_mismatch_sq (a1 a2 : ℝ) (ha1 : 0 < a1) (ha2 : 0 < a2) :
    4 * a1 * a2 / (a1 + a2) ^ 2 = 1 - ((a2 - a1) / (a1 + a2)) ^ 2 := by
  field_simp
  ring

/-- The expression 2·a2·x₀² for the ratio ρ of the 0–1 to the 0–0 Franck–Condon factor equals G(1−ε). -/
theorem band_ratio_eq_displacement_exponent_mul_one_sub_mismatch (a1 a2 s : ℝ) (ha1 : 0 < a1) (ha2 : 0 < a2) (hs : 0 < s) :
    2 * a2 * (a1 * s / (a1 + a2)) ^ 2 = a1 * a2 * s ^ 2 / (a1 + a2) * (1 - (a2 - a1) / (a1 + a2)) := by
  field_simp
  ring

/-- At fixed b, r times the derivative with respect to r of ln q(0,0) = ln(2√r/(1+r)) − b·r/(1+r) equals (1 − r² − 2br)/(2(1+r)²). This is the slope of ln q(0,0) against ln r. -/
theorem log_slope_of_q00_in_frequency_ratio (b r : ℝ) (hb : 0 < b) (hr : 0 < r) :
    r * deriv (fun r ↦ log (2 * √r / (1 + r)) - b * r / (1 + r)) r = (1 - r ^ 2 - 2 * b * r) / (2 * (1 + r) ^ 2) := by
  have hder : HasDerivAt (fun r ↦ log (2 * √r / (1 + r)) - b * r / (1 + r)) _ r :=
    (((((hasDerivAt_id' _).sqrt (by positivity)).const_mul 2).fun_div ((hasDerivAt_id' _).const_add 1) (by positivity)).log (by positivity)).fun_sub (((hasDerivAt_id' _).const_mul b).fun_div ((hasDerivAt_id' _).const_add 1) (by positivity))
  rw [hder.deriv]
  field_simp
  rw [Real.sq_sqrt (by positivity)]
  ring

/-- Written in terms of b and the frequency ratio r, the expression G(1−ε) for the ratio ρ equals 2br²/(1+r)². -/
theorem band_ratio_in_terms_of_frequency_ratio (b r : ℝ) (hb : 0 < b) (hr : 0 < r) :
    b * r / (1 + r) * (1 - (1 - r) / (1 + r)) = 2 * b * r ^ 2 / (1 + r) ^ 2 := by
  field_simp
  ring

end FranckCondonFactorsOfTheOh
